import Mathlib

/-!
# Cantilever reading in piezoresponse force microscopy

A uniform cantilever beam of length L is clamped at one end, and its tip is hinged on a piezoelectric surface. B is the bending stiffness (Young's modulus times second moment of area), and kc = 3·B/L³ is the spring constant for a force on a free end. The beam carries a uniform upward load q > 0 per length, and the surface holds the tip at the height u > 0. The detector reading is 2·L/3 times the slope at the tip.

Under a voltage V between probe and back electrode, the surface moves by d·V, and electrostatic attraction along the beam adds kap·(V − Vs)²/2 to the reading. Vs is the surface potential offset, and kap > 0 is the second derivative of the reading with respect to V. The reading is smallest at V = M. Rp and Rm are the readings at V0 + ee and V0 − ee, where V0 is the dc bias and ee the momentary drive voltage.
-/

open Real

namespace CantileverReadingInPiezoresponseForceMicroscopy

/-- The quartic deflection curve of the loaded beam, evaluated at the distance L from the clamp, has the value u. -/
theorem beam_deflection_at_tip_eq_surface_height (L B q u : ℝ) (hL : 0 < L) (hB : 0 < B) (hq : 0 < q) (hu : 0 < u) :
    q * L ^ 4 / (24 * B) - (u / (2 * L ^ 3) + 5 * q * L / (48 * B)) * L ^ 3 + (3 * u / (2 * L ^ 2) + q * L ^ 2 / (16 * B)) * L ^ 2 = u := by
  field_simp
  ring

/-- The amount q·L⁴/(72·B) by which the upward load lowers the reading equals the total load q·L divided by 24·kc, where B is written as kc·L³/3. -/
theorem reading_decrease_eq_total_load_div_24_spring_constant (L q kc : ℝ) (hL : 0 < L) (hq : 0 < q) (hkc : 0 < kc) :
    q * L ^ 4 / (72 * (kc * L ^ 3 / 3)) = q * L / (24 * kc) := by
  field_simp
  ring

/-- Half the difference between the readings at V0 + ee and V0 − ee equals ee times kap·(V0 − M), the slope of the reading parabola at the dc bias. -/
theorem half_reading_difference_eq_parabola_slope_mul_drive (d V0 Vs ee kap M Rm Rp : ℝ) (hkap : 0 < kap) (eM : M = Vs - d / kap)
    (eRm : Rm = d * (V0 - ee) + kap * (V0 - ee - Vs) ^ 2 / 2)
    (eRp : Rp = d * (V0 + ee) + kap * (V0 + ee - Vs) ^ 2 / 2) :
    (Rp - Rm) / 2 = kap * (V0 - M) * ee := by
  subst eRp eRm eM
  field_simp
  ring

end CantileverReadingInPiezoresponseForceMicroscopy
